import Mathlib

/-!
# Steps toward Landau's normal density and its T⁴ law for phonons

A Galilean-invariant superfluid has thermal excitations forming an ideal Bose gas. Its normal density is the linear coefficient relating their momentum density to their drift velocity relative to the superfluid. Flows are along x.

In the boost identity, m is a particle's mass, px its x momentum in a moving frame, and v that frame's velocity. In the drift identity, px is a mode's x momentum and v is the drift velocity. The symbol en is the mode's energy in the superfluid frame, and kT is Boltzmann's constant times temperature. With the Bose function N(en) = 1/(exp(en/kT) − 1), the mean occupation under drift is N(en − v·px).

For three-dimensional phonons, cc is the temperature-independent sound speed, and ħ = 1. The energy density u = π²(kT)⁴/(30cc³) and free energy density f = −π²(kT)⁴/(90cc³) are taken as given; s = −∂f/∂T is the entropy density.
-/

open Real

namespace StepsTowardLandauSNormalDensity

/-- Raising a particle's x momentum from px to px + m·v raises its kinetic energy along x from px²/(2m) by v·px + m·v²/2. -/
theorem kinetic_energy_under_galilean_boost (m v px : ℝ) (hm : 0 < m) :
    (px + m * v) ^ 2 / (2 * m) = px ^ 2 / (2 * m) + v * px + m * v ^ 2 / 2 := by
  field_simp
  ring

/-- At positive energy and temperature, the derivative of the Bose function N with respect to the energy is −N(N + 1)/kT. -/
theorem bose_function_energy_derivative (en kT : ℝ) (hen : 0 < en) (hkT : 0 < kT) (hne : exp (en / kT) - 1 ≠ 0) :
    deriv (fun en ↦ 1 / (exp (en / kT) - 1)) en = (-(1 / (exp (en / kT) - 1))) * (1 / (exp (en / kT) - 1) + 1) / kT := by
  have hder : HasDerivAt (fun en ↦ 1 / (exp (en / kT) - 1)) _ en :=
    (hasDerivAt_const _ 1).fun_div (((hasDerivAt_id' _).div_const kT).exp.sub_const 1) hne
  rw [hder.deriv]
  field_simp
  ring

/-- At zero drift, the derivative of a mode's mean x momentum px·N(en − v·px) with respect to the drift velocity v equals −px² times the energy derivative of N at en. -/
theorem mode_momentum_derivative_at_zero_drift (en kT px : ℝ) (hen : 0 < en) (hkT : 0 < kT) (hne : exp ((en - 0 * px) / kT) - 1 ≠ 0)
    (hne1 : exp (en / kT) - 1 ≠ 0) :
    deriv (fun v ↦ px / (exp ((en - v * px) / kT) - 1)) 0 = (-px ^ 2) * deriv (fun en ↦ 1 / (exp (en / kT) - 1)) en := by
  have hder1 : HasDerivAt (fun v ↦ px / (exp ((en - v * px) / kT) - 1)) _ 0 :=
    (hasDerivAt_const _ px).fun_div (((((hasDerivAt_id' _).mul_const px).const_sub en).div_const kT).exp.sub_const 1) (by positivity)
  have hder2 : HasDerivAt (fun en ↦ 1 / (exp (en / kT) - 1)) _ en :=
    (hasDerivAt_const _ 1).fun_div (((hasDerivAt_id' _).div_const kT).exp.sub_const 1) hne1
  rw [hder1.deriv, hder2.deriv]
  ring

/-- With the three-dimensional phonon energy density u, the expression (4/3)u/cc² for the normal density equals 2π²(kT)⁴/(45cc⁵). -/
theorem phonon_normal_density_3d_from_energy_density (kT cc : ℝ) (hkT : 0 < kT) (hcc : 0 < cc) :
    4 / 3 * (π ^ 2 * kT ^ 4 / (30 * cc ^ 3)) / cc ^ 2 = 2 * π ^ 2 * kT ^ 4 / (45 * cc ^ 5) := by
  ring

/-- With the three-dimensional phonon free energy density f and Ts = −kT·∂f/∂(kT) at fixed cc, the expression Ts/cc² for the normal density equals 2π²(kT)⁴/(45cc⁵). -/
theorem phonon_normal_density_3d_from_entropy_density (kT cc : ℝ) (hkT : 0 < kT) (hcc : 0 < cc) :
    (-kT) * deriv (fun kT ↦ (-π ^ 2) * kT ^ 4 / (90 * cc ^ 3)) kT / cc ^ 2 = 2 * π ^ 2 * kT ^ 4 / (45 * cc ^ 5) := by
  have hder : HasDerivAt (fun kT ↦ (-π ^ 2) * kT ^ 4 / (90 * cc ^ 3)) _ kT :=
    (((hasDerivAt_id' _).fun_pow 4).const_mul (-π ^ 2)).div_const (90 * cc ^ 3)
  rw [hder.deriv]
  ring

end StepsTowardLandauSNormalDensity
